import Mathlib

/-!
# Strained (001) layer, interstitial chemical potential and critical radius of a Frank loop

A coherent, linearly elastic (001) cubic layer (elastic constants K11, K12, K44; biaxial modulus Ms) contains an extrinsic Frank loop and dilute self-interstitials. The in-plane strain is ex and the strain along [001] is ez (relaxed value ezr). A uniform stress-free stretch eta along [111] contributes eta/3 to each strain component; out-of-plane elastic shears vanish.

An interstitial state has formation free energy gg, with pp sites and cc interstitials per lattice atom; kt is Boltzmann's constant times temperature.

For a circular loop of radius rr, Gm is the constant line energy per unit length, and DD = (b·kt/Ω) ln S − (γ − 2σb/3) is the driving force per unit area. Here b is the Burgers vector length, Ω the atomic volume, S the fixed interstitial supersaturation, γ the fault energy per unit area and σ the biaxial stress (tension positive).
-/

open Real

namespace StrainedLayerInterstitialChemicalPotentialAnd

/-- At fixed ex and eta, the derivative of the layer's elastic energy density with respect to ez vanishes at ezr = eta/3 − 2·K12·(ex − eta/3)/K11. -/
theorem elastic_energy_stationary_at_relaxed_normal_strain (ex eta K11 K12 K44 ezr : ℝ) (hK11 : 0 < K11) (hK12 : 0 < K12) (hK44 : 0 < K44)
    (eezr : ezr = eta / 3 - 2 * K12 * (ex - eta / 3) / K11) :
    deriv (fun ez ↦ K11 * (2 * (ex - eta / 3) ^ 2 + (ez - eta / 3) ^ 2) / 2 + K12 * ((ex - eta / 3) ^ 2 + 2 * (ex - eta / 3) * (ez - eta / 3)) + 2 * K44 * (eta / 3) ^ 2) ezr + K11 = K11 := by
  subst eezr
  have hder : HasDerivAt (fun ez ↦ K11 * (2 * (ex - eta / 3) ^ 2 + (ez - eta / 3) ^ 2) / 2 + K12 * ((ex - eta / 3) ^ 2 + 2 * (ex - eta / 3) * (ez - eta / 3)) + 2 * K44 * (eta / 3) ^ 2) _ (eta / 3 - 2 * K12 * (ex - eta / 3) / K11) :=
    (((((((hasDerivAt_id' _).sub_const (eta / 3)).fun_pow 2).const_add (2 * (ex - eta / 3) ^ 2)).const_mul K11).div_const 2).fun_add (((((hasDerivAt_id' _).sub_const (eta / 3)).const_mul (2 * (ex - eta / 3))).const_add ((ex - eta / 3) ^ 2)).const_mul K12)).add_const (2 * K44 * (eta / 3) ^ 2)
  rw [hder.deriv]
  grind

/-- For eta = 0 and the relaxed normal strain ez = −2·K12·ex/K11, the elastic energy density equals Ms·ex², where Ms = K11 + K12 − 2·K12²/K11. -/
theorem relaxed_elastic_energy_eq_biaxial_modulus_mul_strain_sq (ex K11 K12 K44 Ms : ℝ) (hK11 : 0 < K11) (hK12 : 0 < K12) (hK44 : 0 < K44)
    (eMs : Ms = K11 + K12 - 2 * K12 ^ 2 / K11) :
    K11 * (2 * (ex - 0 / 3) ^ 2 + (0 / 3 - 2 * K12 * (ex - 0 / 3) / K11 - 0 / 3) ^ 2) / 2 + K12 * ((ex - 0 / 3) ^ 2 + 2 * (ex - 0 / 3) * (0 / 3 - 2 * K12 * (ex - 0 / 3) / K11 - 0 / 3)) + 2 * K44 * (0 / 3) ^ 2 = Ms * ex ^ 2 := by
  subst eMs
  field_simp
  ring

/-- The chemical potential of an interstitial state, the derivative of its free energy per lattice atom cc·gg + kt·cc·(ln(cc/pp) − 1) with respect to cc, equals gg + kt·ln(cc/pp). All four quantities are taken positive. -/
theorem interstitial_chemical_potential (kt cc pp gg : ℝ) (hkt : 0 < kt) (hcc : 0 < cc) (hpp : 0 < pp) (hgg : 0 < gg) :
    deriv (fun cc ↦ cc * gg + kt * cc * (log (cc / pp) - 1)) cc = gg + kt * log (cc / pp) := by
  have hder : HasDerivAt (fun cc ↦ cc * gg + kt * cc * (log (cc / pp) - 1)) _ cc :=
    ((hasDerivAt_id' _).mul_const gg).fun_add (((hasDerivAt_id' _).const_mul kt).fun_mul ((((hasDerivAt_id' _).div_const pp).log (by positivity)).sub_const 1))
  rw [hder.deriv]
  field_simp
  ring

/-- For positive Gm and DD, the derivative of the loop formation free energy 2π·rr·Gm − π·rr²·DD with respect to rr vanishes at the critical radius rr = Gm/DD. -/
theorem loop_free_energy_stationary_at_critical_radius (Gm DD : ℝ) (hGm : 0 < Gm) (hDD : 0 < DD) :
    deriv (fun rr ↦ 2 * π * rr * Gm - π * rr ^ 2 * DD) (Gm / DD) + Gm = Gm := by
  have hder : HasDerivAt (fun rr ↦ 2 * π * rr * Gm - π * rr ^ 2 * DD) _ (Gm / DD) :=
    (((hasDerivAt_id' _).const_mul (2 * π)).mul_const Gm).fun_sub ((((hasDerivAt_id' _).fun_pow 2).const_mul π).mul_const DD)
  rw [hder.deriv]
  grind

/-- For positive Gm and DD, the loop formation free energy at the critical radius Gm/DD equals π·Gm²/DD. -/
theorem loop_free_energy_at_critical_radius (Gm DD : ℝ) (hGm : 0 < Gm) (hDD : 0 < DD) :
    2 * π * (Gm / DD) * Gm - π * (Gm / DD) ^ 2 * DD = π * Gm ^ 2 / DD := by
  field_simp
  ring

end StrainedLayerInterstitialChemicalPotentialAnd
